import Mathlib

/-!
# Stiffness and fracture toughness of an open-cell dielectric with bending struts

An open-cell dielectric is modelled as cubic cells of edge Lc with slender square struts of thickness tc (or tD), Young's modulus Ec and tensile strength sc. Relative density (solid volume fraction) is Dc or Dt for three struts per cell, overlaps not subtracted, and DG = ca·(tc/Lc)² for a general bending cell. A transverse force Fc per cell shifts a strut's end by cb·Fc·Lc³/(Ec·tc⁴), with peak stress cc·Fc·Lc/tc³; the three-strut cell has ca = 3, cb = 1, cc = 3. The network is isotropic and linear elastic, with Young's modulus EG and Poisson ratio nuc. The strut at a mode I crack tip is assumed to carry the singular stress integrated over its cell face, √(2/π)·K·Lc^(3/2) at stress intensity K. The squared fracture toughness, KGsq (general cell) or Ktsq (three-strut cell), is the K² at which this strut's peak stress reaches sc.
-/

open Real

namespace StiffnessAndFractureToughnessOfAn

/-- Three struts of length Lc and thickness Lc·√(Dc/3) have a summed volume equal to the fraction Dc of the cell volume. -/
theorem strut_thickness_gives_relative_density (Lc Dc tD : ℝ) (hLc : 0 < Lc) (hDc : 0 < Dc) (etD : tD = Lc * √(Dc / 3)) :
    3 * tD ^ 2 * Lc / Lc ^ 3 = Dc := by
  subst etD
  field_simp
  rw [Real.sq_sqrt (by positivity)]
  ring

/-- For the three-strut cell, the squared fracture toughness is (π/6)·sc²·Lc·Dt³/9², proportional to the cell edge and to the cube of the relative density. -/
theorem three_strut_toughness_squared_in_cell_size_and_density (Lc tc sc Dt Ktsq : ℝ) (hLc : 0 < Lc) (htc : 0 < tc) (hsc : 0 < sc)
    (eDt : Dt = 3 * (tc / Lc) ^ 2)
    (eKtsq : Ktsq = (sc * tc ^ 3 / (3 * Lc)) ^ 2 / (2 * Lc ^ 3 / π)) :
    Ktsq = π / 6 * sc ^ 2 * Lc * Dt ^ 3 / 9 ^ 2 := by
  subst eKtsq eDt
  field_simp
  ring

/-- For a general bending cell, the network's Young's modulus, taken as the stress Fc/Lc² divided by the strain (end shift over Lc), equals Ec·DG²/(ca²·cb). -/
theorem bending_cell_modulus_quadratic_in_density (Lc tc Fc Ec ca cb DG EG : ℝ) (hLc : 0 < Lc) (htc : 0 < tc) (hFc : 0 < Fc) (hEc : 0 < Ec)
    (hca : 0 < ca) (hcb : 0 < cb) (eDG : DG = ca * (tc / Lc) ^ 2)
    (eEG : EG = Fc / Lc ^ 2 / (cb * Fc * Lc ^ 3 / (Ec * tc ^ 4) / Lc)) :
    EG = Ec * DG ^ 2 / (ca ^ 2 * cb) := by
  subst eEG eDG
  field_simp

/-- For a general bending cell, the squared fracture toughness is (π/2)·sc²·Lc·DG³/(cc²·ca³). -/
theorem bending_cell_toughness_squared_in_cell_size_and_density (Lc tc sc ca cc DG KGsq : ℝ) (hLc : 0 < Lc) (htc : 0 < tc) (hsc : 0 < sc) (hca : 0 < ca)
    (hcc : 0 < cc) (eDG : DG = ca * (tc / Lc) ^ 2)
    (eKGsq : KGsq = (sc * tc ^ 3 / (cc * Lc)) ^ 2 / (2 * Lc ^ 3 / π)) :
    KGsq = π / 2 * sc ^ 2 * Lc * DG ^ 3 / (cc ^ 2 * ca ^ 3) := by
  subst eKGsq eDG
  field_simp

/-- For a general bending cell with positive Poisson ratio, Irwin's plane-strain expression for the fracture energy, (1 − nuc²)·KGsq/EG, equals π·(1 − nuc²)·cb·sc²·Lc·DG/(2·ca·cc²·Ec). -/
theorem bending_cell_fracture_energy_linear_in_cell_size_and_density (Lc tc Fc Ec sc ca cb cc nuc DG EG KGsq : ℝ) (hLc : 0 < Lc) (htc : 0 < tc) (hFc : 0 < Fc)
    (hEc : 0 < Ec) (hsc : 0 < sc) (hca : 0 < ca) (hcb : 0 < cb) (hcc : 0 < cc)
    (hnuc : 0 < nuc) (eDG : DG = ca * (tc / Lc) ^ 2)
    (eEG : EG = Fc / Lc ^ 2 / (cb * Fc * Lc ^ 3 / (Ec * tc ^ 4) / Lc))
    (eKGsq : KGsq = (sc * tc ^ 3 / (cc * Lc)) ^ 2 / (2 * Lc ^ 3 / π)) :
    (1 - nuc ^ 2) * KGsq / EG = π * (1 - nuc ^ 2) * cb * sc ^ 2 * Lc * DG / (2 * ca * cc ^ 2 * Ec) := by
  subst eKGsq eEG eDG
  field_simp

/-- For the three-strut cell, the fourth power of the fracture toughness is 3·(π/6)²·sc⁴·tc²·Dt⁵/9⁴. At fixed strut thickness and strength, the toughness thus scales as the 5/4 power of the relative density. -/
theorem three_strut_toughness_fourth_power_in_thickness_and_density (Lc tc sc Dt Ktsq : ℝ) (hLc : 0 < Lc) (htc : 0 < tc) (hsc : 0 < sc)
    (eDt : Dt = 3 * (tc / Lc) ^ 2)
    (eKtsq : Ktsq = (sc * tc ^ 3 / (3 * Lc)) ^ 2 / (2 * Lc ^ 3 / π)) :
    Ktsq ^ 2 = 3 * (π / 6) ^ 2 * sc ^ 4 * tc ^ 2 * Dt ^ 5 / 9 ^ 4 := by
  subst eKtsq eDt
  field_simp
  ring

/-- The summed volume 3·tc²·Lc of three crossing struts exceeds the volume with their shared junction cube counted once by a fraction 2·tc/(3·Lc) of the summed volume. -/
theorem junction_overlap_fraction_of_counted_volume (Lc tc : ℝ) (hLc : 0 < Lc) (htc : 0 < tc) :
    (3 * tc ^ 2 * Lc - (tc ^ 3 + 3 * tc ^ 2 * (Lc - tc))) / (3 * tc ^ 2 * Lc) = 2 * tc / (3 * Lc) := by
  field_simp
  ring

end StiffnessAndFractureToughnessOfAn
